import Mathlib

/-!
# Level crossing of an electron spin in an axial crystal field

An electron spin S ≥ 1 in an axial crystal field and a static magnetic field has the Hamiltonian H = gμ_B B·S + D[S_z² − S(S+1)/3], with isotropic g > 0 and D > 0, without hyperfine or higher-order crystal-field terms. The magnetic field points along the crystal axis z. In the theorems, s is the spin quantum number S, d is the crystal-field energy D, and b is the Zeeman energy gμ_B B, where μ_B is the Bohr magneton and B the field strength. All three are treated as positive real numbers. Apart from a common constant, the level with magnetic quantum number m has the energy E(m) = m·b + d·m². The theorems are algebraic identities for differences of these energies.
-/

open Real

namespace LevelCrossingOfAnElectronSpin

/-- With the field along the crystal axis, the energy difference E(−s+1) − E(−s) equals b − (2s − 1)d. -/
theorem spacing_of_levels_neg_s_and_neg_s_add_one (s d b : ℝ) (hs : 0 < s) (hd : 0 < d) (hb : 0 < b) :
    ((-s) + 1) * b + d * ((-s) + 1) ^ 2 - ((-s) * b + d * s ^ 2) = b - (2 * s - 1) * d := by
  ring

/-- At b = (2s − 1)d, where the levels m = −s and m = −s+1 cross, the level m = −s+2 lies 2d above the level m = −s. -/
theorem next_level_lies_two_d_above_crossing (s d : ℝ) (hs : 0 < s) (hd : 0 < d) :
    ((-s) + 2) * (2 * s - 1) * d + d * ((-s) + 2) ^ 2 - ((-s) * (2 * s - 1) * d + d * s ^ 2) = 2 * d := by
  ring

end LevelCrossingOfAnElectronSpin
